import Mathlib

/-!
# Simon Melting Exponent and Grüneisen Parameter under Slater's Closure

A pure crystalline solid under hydrostatic pressure melts when the root-mean-square displacement of its atoms reaches a fixed fraction of the atomic spacing. The vibrations are classical and harmonic, with an effective frequency ω that depends only on the volume V per atom of the solid. The symbol g is the Grüneisen parameter −d ln ω/d ln V, taken as constant.

Along the melting curve, the modulus K = −dP/d ln V is linear in the pressure P, with slope K′. The melting temperature T then follows the Simon equation P − P₀ = a[(T/T₀)^c − 1], where (P₀, T₀) is a reference melting point, a is K at that point divided by K′, and c = K′/(2g − 2/3). Slater's closure, which estimates ω from a sound speed, gives K′ = 2g + 1/3.
-/

open Real

namespace SimonMeltingExponentAndGrNeisen

/-- With the Slater value K′ = 2g + 1/3, the Simon exponent K′/(2g − 2/3) equals (6g + 1)/(6g − 2). -/
theorem simon_exponent_with_slater_closure (g : ℝ) (hg : 0 < g) (hne : 2 * g - 2 / 3 ≠ 0) (hne1 : 6 * g - 2 ≠ 0) :
    (2 * g + 1 / 3) / (2 * g - 2 / 3) = (6 * g + 1) / (6 * g - 2) := by
  grind

/-- For the Simon exponent c = (6g + 1)/(6g − 2), the expression (2c + 1)/(6(c − 1)) gives back the Grüneisen parameter g. -/
theorem grueneisen_parameter_from_simon_exponent (g : ℝ) (hg : 0 < g) (hne : 6 * ((6 * g + 1) / (6 * g - 2) - 1) ≠ 0)
    (hne1 : 6 * g - 2 ≠ 0) :
    (2 * ((6 * g + 1) / (6 * g - 2)) + 1) / (6 * ((6 * g + 1) / (6 * g - 2) - 1)) = g := by
  field_simp
  ring

end SimonMeltingExponentAndGrNeisen
